import Mathlib

/-!
# Algebraic steps for the f-sum rule and the Bogoliubov transformation of a Bose gas

Consider spinless bosons of mass ms and density n with a pair interaction; hb is ħ. The free-particle energy at wave number p is e(p) = hb²p²/(2·ms). The f-sum rule involves e(p+q) + e(p−q) − 2e(p), where q is the transferred wave number. Here p and q are positive numbers, representing parallel wave vectors.

In Bogoliubov theory, nearly all particles are in the condensate, the interaction has a constant Fourier transform g > 0, and the Hamiltonian is kept to second order in the operators of nonzero momentum. For one such mode, ee > 0 is the free-particle energy, G = gn, and Eb = √(ee(ee + 2G)) is the quasiparticle energy. The coefficients of the transformation a_p = ub·b_p − vb·b†_(−p), from particle operators a to quasiparticle operators b, are taken as ub = (Eb + ee)/(2√(ee·Eb)) and vb = (Eb − ee)/(2√(ee·Eb)).
-/

open Real

namespace AlgebraicStepsForTheFSum

/-- For parallel wave vectors of magnitudes p and q, the free-particle energies satisfy e(p+q) + e(p−q) − 2e(p) = 2e(q), independently of p. -/
theorem kinetic_energy_second_difference (p q ms hb : ℝ) (hp : 0 < p) (hq : 0 < q) (hms : 0 < ms) (hhb : 0 < hb) :
    ((p + q) ^ 2 + (p - q) ^ 2 - 2 * p ^ 2) * hb ^ 2 / (2 * ms) = 2 * hb ^ 2 * q ^ 2 / (2 * ms) := by
  ring

/-- The Bogoliubov coefficients satisfy ub² − vb² = 1, the condition for the quasiparticle operators to obey Bose commutation rules. -/
theorem bogoliubov_coefficients_normalized (ee G Eb ub vb : ℝ) (hee : 0 < ee) (hG : 0 < G) (eEb : Eb = √(ee * (ee + 2 * G)))
    (eub : ub = (Eb + ee) / (2 * √(ee * Eb))) (evb : vb = (Eb - ee) / (2 * √(ee * Eb))) :
    ub ^ 2 - vb ^ 2 = 1 := by
  subst evb eub eEb
  field_simp
  rw [Real.sq_sqrt (by positivity)]
  ring

/-- The Bogoliubov coefficients satisfy (G/2)(ub² + vb²) = (ee + G)·ub·vb, the condition for the terms that create or destroy quasiparticle pairs to drop out of the Hamiltonian. -/
theorem bogoliubov_pair_coefficient_vanishes (ee G Eb ub vb : ℝ) (hee : 0 < ee) (hG : 0 < G) (eEb : Eb = √(ee * (ee + 2 * G)))
    (eub : ub = (Eb + ee) / (2 * √(ee * Eb))) (evb : vb = (Eb - ee) / (2 * √(ee * Eb))) :
    G / 2 * (ub ^ 2 + vb ^ 2) = (ee + G) * ub * vb := by
  subst evb eub eEb
  grind

/-- The squared difference (ub − vb)² of the Bogoliubov coefficients equals ee/Eb, the ratio of the free-particle energy to the quasiparticle energy. -/
theorem bogoliubov_difference_sq_eq_energy_ratio (ee G Eb ub vb : ℝ) (hee : 0 < ee) (hG : 0 < G) (eEb : Eb = √(ee * (ee + 2 * G)))
    (eub : ub = (Eb + ee) / (2 * √(ee * Eb))) (evb : vb = (Eb - ee) / (2 * √(ee * Eb))) :
    (ub - vb) ^ 2 = ee / Eb := by
  subst evb eub eEb
  field_simp
  rw [Real.sq_sqrt (by positivity)]
  ring

end AlgebraicStepsForTheFSum
